import Mathlib

/-!
# Fenske–Hall matrix elements and the effective Wolfsberg–Helmholz constant

Fenske–Hall model, atomic units: orbitals a, b on centres A, B are eigenfunctions of their own spherical atomic potentials; point-charge and Mulliken approximations simplify the remaining potential integrals. Matrix elements and integrals are taken as given.

With one third centre C: ea, eb are minus the atomic eigenvalues; eav is the (negative) mean eigenvalue; qA, qB, qC the charges; dd, RA, RB the distances AB, AC, BC; Sg, Tg the overlap and kinetic integrals; Faag, Fbbg the diagonal elements, Fabg the off-diagonal one; Phig the mean of C's electrostatic potential at A and B; Kg the effective Wolfsberg–Helmholz constant.

For two 1s orbitals of common exponent zt, without third centre: p is zt times distance AB; Sp, Tp, Xp are the overlap, kinetic and ⟨a|1/r_B|b⟩ integrals (r_B: electron–B distance); Kp is the effective constant; the eigenvalue is −zt²/2. For H₂⁺, zt = 1.
-/

open Real

namespace FenskeHallMatrixElementsAndThe

/-- For positive overlap, kinetic integral and third-centre charge, the Fenske–Hall off-diagonal element divided by Sg·eav equals the effective constant 2 + Tg/(Sg·|eav|) + Phig/|eav|. -/
theorem effective_constant_with_third_centre (ea eb Sg Tg qC RA RB Fabg Phig eav Kg : ℝ) (hea : 0 < ea) (heb : 0 < eb) (hSg : 0 < Sg)
    (hTg : 0 < Tg) (hqC : 0 < qC) (hRA : 0 < RA) (hRB : 0 < RB) (hne : Sg * |eav| ≠ 0)
    (hne1 : |eav| ≠ 0) (hne2 : Sg * eav ≠ 0)
    (eFabg : Fabg = (-Sg) * (ea + eb) - Tg - Sg / 2 * qC * (1 / RA + 1 / RB))
    (ePhig : Phig = qC / 2 * (1 / RA + 1 / RB)) (eeav : eav = (-(ea + eb)) / 2)
    (eKg : Kg = 2 + Tg / (Sg * |eav|) + Phig / |eav|) :
    Fabg / (Sg * eav) = Kg := by
  subst eKg eeav ePhig eFabg
  grind

/-- For positive charges, the mean of the two point-charge diagonal elements equals eav − Phig − (qA + qB)/(2·dd). -/
theorem mean_point_charge_diagonal_element (dd ea eb qA qB qC RA RB Faag Fbbg Phig eav : ℝ) (hdd : 0 < dd) (hea : 0 < ea)
    (heb : 0 < eb) (hqA : 0 < qA) (hqB : 0 < qB) (hqC : 0 < qC) (hRA : 0 < RA) (hRB : 0 < RB)
    (eFaag : Faag = (-ea) - qB / dd - qC / RA) (eFbbg : Fbbg = (-eb) - qA / dd - qC / RB)
    (ePhig : Phig = qC / 2 * (1 / RA + 1 / RB)) (eeav : eav = (-(ea + eb)) / 2) :
    (Faag + Fbbg) / 2 = eav - Phig - (qA + qB) / (2 * dd) := by
  subst eeav ePhig eFbbg eFaag
  ring

/-- For positive overlap, kinetic integral and charges, β = Fabg − Sg·(Faag + Fbbg)/2 equals Sg·eav − Tg + Sg·(qA + qB)/(2·dd). The charge and distances of the third centre cancel. -/
theorem third_centre_cancels_in_beta (dd ea eb Sg Tg qA qB qC RA RB Faag Fabg Fbbg eav : ℝ) (hdd : 0 < dd) (hea : 0 < ea)
    (heb : 0 < eb) (hSg : 0 < Sg) (hTg : 0 < Tg) (hqA : 0 < qA) (hqB : 0 < qB) (hqC : 0 < qC)
    (hRA : 0 < RA) (hRB : 0 < RB) (eFaag : Faag = (-ea) - qB / dd - qC / RA)
    (eFabg : Fabg = (-Sg) * (ea + eb) - Tg - Sg / 2 * qC * (1 / RA + 1 / RB))
    (eFbbg : Fbbg = (-eb) - qA / dd - qC / RB) (eeav : eav = (-(ea + eb)) / 2) :
    Fabg - Sg * (Faag + Fbbg) / 2 = Sg * eav - Tg + Sg * (qA + qB) / (2 * dd) := by
  subst eeav eFbbg eFabg eFaag
  ring

/-- For two equal 1s orbitals, the closed forms of Xp and Sp give zt·Xp − zt²·Sp/2 = (zt²/2)·exp(−p)·(1 + p − p²/3), the closed form of the kinetic integral. -/
theorem kinetic_integral_1s_from_overlap_and_attraction (p zt Sp Tp Xp : ℝ) (hp : 0 < p) (hzt : 0 < zt)
    (eSp : Sp = exp (-p) * (1 + p + p ^ 2 / 3))
    (eTp : Tp = zt ^ 2 / 2 * exp (-p) * (1 + p - p ^ 2 / 3))
    (eXp : Xp = zt * exp (-p) * (1 + p)) :
    zt * Xp - zt ^ 2 * Sp / 2 = Tp := by
  subst eXp eTp eSp
  ring

/-- For two equal 1s orbitals without a third centre, the effective constant 2 + Tp/(Sp·zt²/2) equals 1 + 6(1 + p)/(3 + 3p + p²), which depends on p alone. -/
theorem effective_constant_1s_closed_form (p zt Kp Sp Tp : ℝ) (hp : 0 < p) (hzt : 0 < zt)
    (eKp : Kp = 1 + 6 * (1 + p) / (3 + 3 * p + p ^ 2))
    (eSp : Sp = exp (-p) * (1 + p + p ^ 2 / 3))
    (eTp : Tp = zt ^ 2 / 2 * exp (-p) * (1 + p - p ^ 2 / 3)) :
    2 + Tp / (Sp * zt ^ 2 / 2) = Kp := by
  subst eTp eSp eKp
  field_simp
  ring

/-- For p > 0, the two forms 2 + (3 + 3p − p²)/(3 + 3p + p²) and 1 + 6(1 + p)/(3 + 3p + p²) of the effective 1s constant are equal. -/
theorem effective_constant_1s_two_forms_agree (p Kp : ℝ) (hp : 0 < p) (eKp : Kp = 1 + 6 * (1 + p) / (3 + 3 * p + p ^ 2)) :
    2 + (3 + 3 * p - p ^ 2) / (3 + 3 * p + p ^ 2) = Kp := by
  subst eKp
  field_simp
  ring

/-- For two equal 1s orbitals on centres of charge zt, the term-by-term off-diagonal element Tp − 2·zt·Xp, divided by the overlap times the eigenvalue −zt²/2, equals the same constant Kp. -/
theorem effective_constant_1s_from_direct_element (p zt Kp Sp Tp Xp : ℝ) (hp : 0 < p) (hzt : 0 < zt) (hne : (-Sp) * zt ^ 2 / 2 ≠ 0)
    (eKp : Kp = 1 + 6 * (1 + p) / (3 + 3 * p + p ^ 2))
    (eSp : Sp = exp (-p) * (1 + p + p ^ 2 / 3))
    (eTp : Tp = zt ^ 2 / 2 * exp (-p) * (1 + p - p ^ 2 / 3))
    (eXp : Xp = zt * exp (-p) * (1 + p)) :
    (Tp - 2 * zt * Xp) / ((-Sp) * zt ^ 2 / 2) = Kp := by
  subst eXp eTp eSp eKp
  field_simp
  ring

/-- For H₂⁺ with exponent 1 at internuclear distance p, the Fenske–Hall off-diagonal element, minus the overlap minus the kinetic integral, equals −exp(−p)·(3/2 + 3p/2 + p²/6). -/
theorem h2_plus_fenske_hall_off_diagonal_element (p : ℝ) (hp : 0 < p) :
    (-(exp (-p) * (1 + p + p ^ 2 / 3))) - 1 ^ 2 / 2 * exp (-p) * (1 + p - p ^ 2 / 3) = (-exp (-p)) * (3 / 2 + 3 * p / 2 + p ^ 2 / 6) := by
  ring

/-- For H₂⁺ with exponent 1 at internuclear distance p, the term-by-term off-diagonal element of the Hamiltonian, the kinetic integral minus 2⟨a|1/r_B|b⟩, equals −exp(−p)·(3/2 + 3p/2 + p²/6), the same expression as the Fenske–Hall element. -/
theorem h2_plus_direct_off_diagonal_element (p : ℝ) (hp : 0 < p) :
    1 ^ 2 / 2 * exp (-p) * (1 + p - p ^ 2 / 3) - 2 * (1 * exp (-p) * (1 + p)) = (-exp (-p)) * (3 / 2 + 3 * p / 2 + p ^ 2 / 6) := by
  ring

/-- For H₂⁺ with exponent 1 at internuclear distance p, the model value of β, the off-diagonal element minus the overlap times the point-charge diagonal element −1/2 − 1/p, equals exp(−p)·(1/p − 2p/3). -/
theorem h2_plus_point_charge_beta_closed_form (p Sp : ℝ) (hp : 0 < p) (eSp : Sp = exp (-p) * (1 + p + p ^ 2 / 3)) :
    (-(exp (-p) * (1 + p + p ^ 2 / 3))) - 1 ^ 2 / 2 * exp (-p) * (1 + p - p ^ 2 / 3) - Sp * ((-1) / 2 - 1 / p) = exp (-p) * (1 / p - 2 * p / 3) := by
  subst eSp
  field_simp
  ring

end FenskeHallMatrixElementsAndThe
